import Mathlib

/-!
# Residual threshold error of a diode-connected thin-film transistor

A saturated n-channel thin-film transistor with grounded source has gate and drain joined to a precharged constant capacitance Cc and is its sole discharge path. The overdrive u (node voltage minus threshold) starts at ui and obeys Cc·du/dt = −I(u), with t the compensation time. The uncompensated fraction of a small threshold shift is ε = ∂u/∂ui.

For constant mobility μ₀, I = kk·u²/2, where kk = μ₀·Cox·W/L (Cox: gate capacitance per area; W/L: width-to-length ratio). The dimensionless time is bb = kk·ui·t/(2·Cc).

If mobility instead grows as overdrive to the power g > 0, with the same initial current, then u/ui = [1 + (1+g)·bb]^(−1/(1+g)) and ε = [1 + (1+g)·bb]^(−(2+g)/(1+g)). To first order in g, ε differs from its constant-mobility value by the relative amount g·[ln(1+bb) − 2·bb/(1+bb)]. These power-law results are taken as given. All variables are positive.
-/

open Real

namespace ResidualThresholdErrorOfADiode

/-- The overdrive u = ui/(1 + kk·ui·t/(2·Cc)) satisfies the constant-mobility discharge equation Cc·du/dt = −(kk/2)·u². -/
theorem square_law_overdrive_solves_discharge_equation (ui kk Cc t : ℝ) (hui : 0 < ui) (hkk : 0 < kk) (hCc : 0 < Cc) (ht : 0 < t) :
    Cc * deriv (fun t ↦ ui / (1 + kk * ui * t / (2 * Cc))) t = (-kk) / 2 * (ui / (1 + kk * ui * t / (2 * Cc))) ^ 2 := by
  have hder : HasDerivAt (fun t ↦ ui / (1 + kk * ui * t / (2 * Cc))) _ t :=
    (hasDerivAt_const _ ui).fun_div ((((hasDerivAt_id' _).const_mul (kk * ui)).div_const (2 * Cc)).const_add 1) (by positivity)
  rw [hder.deriv]
  field_simp
  ring

/-- At fixed t, kk and Cc, the derivative of the constant-mobility overdrive with respect to its initial value ui, the uncompensated fraction, is 1/(1 + kk·ui·t/(2·Cc))². -/
theorem square_law_uncompensated_fraction (ui kk Cc t : ℝ) (hui : 0 < ui) (hkk : 0 < kk) (hCc : 0 < Cc) (ht : 0 < t) :
    deriv (fun ui ↦ ui / (1 + kk * ui * t / (2 * Cc))) ui = 1 / (1 + kk * ui * t / (2 * Cc)) ^ 2 := by
  have hder : HasDerivAt (fun ui ↦ ui / (1 + kk * ui * t / (2 * Cc))) _ ui :=
    (hasDerivAt_id' _).fun_div (((((hasDerivAt_id' _).const_mul kk).mul_const t).div_const (2 * Cc)).const_add 1) (by positivity)
  rw [hder.deriv]
  ring

/-- For a mobility exponent g > 0, the exponent −1/(1+g) of the remaining overdrive, lowered by one, equals −(2+g)/(1+g), the exponent of the uncompensated fraction. -/
theorem overdrive_exponent_minus_one_eq_error_exponent (g : ℝ) (hg : 0 < g) :
    (-1) / (1 + g) - 1 = (-(2 + g)) / (1 + g) := by
  field_simp
  ring

/-- The coefficient ln(1+bb) − 2·bb/(1+bb) of the first-order relative correction to the uncompensated fraction has derivative (bb − 1)/(1+bb)² with respect to the dimensionless time bb. -/
theorem derivative_of_first_order_correction_coefficient (bb : ℝ) (hbb : 0 < bb) :
    deriv (fun bb ↦ log (1 + bb) - 2 * bb / (1 + bb)) bb = (bb - 1) / (1 + bb) ^ 2 := by
  have hder : HasDerivAt (fun bb ↦ log (1 + bb) - 2 * bb / (1 + bb)) _ bb :=
    (((hasDerivAt_id' _).const_add 1).log (by positivity)).fun_sub (((hasDerivAt_id' _).const_mul 2).fun_div ((hasDerivAt_id' _).const_add 1) (by positivity))
  rw [hder.deriv]
  field_simp
  ring

end ResidualThresholdErrorOfADiode
